import Mathlib

/-!
# Two identities for the amplitude stability of an optoelectronic oscillator

An optoelectronic oscillator has small-signal loop gain g, delay T and a narrow filter with response time τ. Noise and harmonics are neglected. For τ/T → 0, each round trip maps the dimensionless drive amplitude a to 2gJ₁(a), with Jₙ the Bessel functions. The steady amplitude loses stability at the first zero of J₀, called x in the first theorem. There a deviation u maps to −u + c₂u² + c₃u³ + …, where c₂ = (2 − x²)/(2x) and c₃ = (x² − 3)/(3x²) are taken as given.

For finite τ, amplitude perturbations proportional to exp(st) obey 1 + sτ = μ·exp(−sT), where μ is the map's slope at the steady amplitude. In the second theorem, z = sT is the growth rate in units of 1/T, taken real, and ee = τ/T, so that μ = (1 + ee·z)·exp(z).
-/

open Real

namespace TwoIdentitiesForTheAmplitudeStability

/-- For x > 0, the combination C = c₂² + c₃ of the round-trip map's coefficients c₂ = (2 − x²)/(2x) and c₃ = (x² − 3)/(3x²) equals (3x² − 8)/12. -/
theorem period_doubling_cubic_coefficient (x : ℝ) (hx : 0 < x) :
    ((2 - x ^ 2) / (2 * x)) ^ 2 + (x ^ 2 - 3) / (3 * x ^ 2) = (3 * x ^ 2 - 8) / 12 := by
  field_simp
  ring

/-- For real z > 0 and ee > 0, the logarithm of the multiplier μ = (1 + ee·z)·exp(z) has derivative 1 + ee/(1 + ee·z) with respect to the scaled growth rate z. -/
theorem deriv_log_multiplier_wrt_real_growth_rate (z ee : ℝ) (hz : 0 < z) (hee : 0 < ee) :
    deriv (fun z ↦ log ((1 + ee * z) * exp z)) z = 1 + ee / (1 + ee * z) := by
  have hder : HasDerivAt (fun z ↦ log ((1 + ee * z) * exp z)) _ z :=
    ((((hasDerivAt_id' _).const_mul ee).const_add 1).fun_mul (hasDerivAt_id' _).exp).log (by positivity)
  rw [hder.deriv]
  field_simp
  ring

end TwoIdentitiesForTheAmplitudeStability
